import Mathlib

/-!
# Back-diffusion of HF through a purged duct

Trace HF diffuses upstream through a duct against a carrier gas, in a steady state, with a mole fraction uniform over each cross-section and no uptake at the side walls. The carrier has molar flow n, and the HF mole fraction is held at y at the downstream end. With A the open cross-section, C the total molar concentration and D the diffusion coefficient of HF, w is the integral of 1/(A·C·D) over the duct, and b is n·w. The leak is the net molar flow of HF upstream.

For one duct shape, z is the distance from the upstream end in units of the duct length, and A·C·D divided by that length is q·(1 + z)². There sz is n times the integral of 1/(A·C·D) from the upstream end to z, bz is its value for the whole duct, and xz is the mole fraction at z.
-/

open Real

namespace BackDiffusionOfHfThroughA

/-- At an upstream end that takes up no HF, the convective flow of HF is n·y·exp(−n·w). Its derivative with respect to the carrier flow n, at fixed w, is y·exp(−n·w)·(1 − n·w). -/
theorem deriv_convective_flow_at_nonabsorbing_end (y n w : ℝ) (hy : 0 < y) (hn : 0 < n) (hw : 0 < w) :
    deriv (fun n ↦ n * y * exp ((-n) * w)) n = y * exp ((-n) * w) * (1 - n * w) := by
  have hder : HasDerivAt (fun n ↦ n * y * exp ((-n) * w)) _ n :=
    ((hasDerivAt_id' _).mul_const y).fun_mul ((hasDerivAt_id' _).fun_neg.mul_const w).exp
  rw [hder.deriv]
  ring

/-- For the mole fraction profile xz, which is zero at a perfectly absorbing upstream end, the upstream diffusive flow of HF minus the downstream convective flow is n·y/(exp bz − 1) at every z > 0. -/
theorem net_flow_of_perfect_sink_profile (y n q z bz sz xz : ℝ) (hy : 0 < y) (hn : 0 < n) (hq : 0 < q) (hz : 0 < z)
    (hne : exp bz - 1 ≠ 0) (hne1 : exp (n / (2 * q)) - 1 ≠ 0) (ebz : bz = n / (2 * q))
    (esz : sz = n / q * z / (1 + z)) (exz : xz = y * (exp sz - 1) / (exp bz - 1)) :
    q * (1 + z) ^ 2 * deriv (fun z ↦ y * (exp (n / q * z / (1 + z)) - 1) / (exp (n / (2 * q)) - 1)) z - n * xz = n * y / (exp bz - 1) := by
  subst exz esz ebz
  have hder : HasDerivAt (fun z ↦ y * (exp (n / q * z / (1 + z)) - 1) / (exp (n / (2 * q)) - 1)) _ z :=
    (((((hasDerivAt_id' _).const_mul (n / q)).fun_div ((hasDerivAt_id' _).const_add 1) (by positivity)).exp.sub_const 1).const_mul y).div_const (exp (n / (2 * q)) - 1)
  rw [hder.deriv]
  field_simp
  ring

/-- The leak to a perfectly absorbing upstream end is n·y/(exp(n·w) − 1). Its derivative with respect to the carrier flow n, at fixed w, is y·(exp(n·w)·(1 − n·w) − 1)/(exp(n·w) − 1)². -/
theorem deriv_perfect_sink_leak_wrt_carrier_flow (y n w : ℝ) (hy : 0 < y) (hn : 0 < n) (hw : 0 < w) (hne : exp (n * w) - 1 ≠ 0)
    (hne1 : (exp (n * w) - 1) ^ 2 ≠ 0) :
    deriv (fun n ↦ n * y / (exp (n * w) - 1)) n = y * (exp (n * w) * (1 - n * w) - 1) / (exp (n * w) - 1) ^ 2 := by
  have hder : HasDerivAt (fun n ↦ n * y / (exp (n * w) - 1)) _ n :=
    ((hasDerivAt_id' _).mul_const y).fun_div (((hasDerivAt_id' _).mul_const w).exp.sub_const 1) hne
  rw [hder.deriv]
  ring

/-- If the upstream surface takes up HF at a rate of n·exp b times the mole fraction there, the leak formula for a surface of finite capture reduces to n·y·exp(−b). -/
theorem leak_at_capture_conductance_n_mul_exp_b (b y n : ℝ) (hb : 0 < b) (hy : 0 < y) (hn : 0 < n)
    (hne : (1 + n / (n * exp b)) * exp b - 1 ≠ 0) :
    n * y / ((1 + n / (n * exp b)) * exp b - 1) = n * y * exp (-b) := by
  simp only [Real.exp_add, Real.exp_sub, Real.exp_neg]
  field_simp
  ring

end BackDiffusionOfHfThroughA
